import Mathlib

/-!
# Component yields and altered layer in the sputtering of a binary solid

Ions sputter a binary solid AB, such as GaAs under Ar⁺. A uniformly mixed surface layer, initially of bulk composition, holds a constant nn atoms per area. If its A fraction is xs, each ion removes on average ya·xs atoms of A and yb·(1−xs) of B, with constant positive component yields ya, yb. Removed atoms are replaced from the bulk, whose fractions are cc (A) and 1−cc (B); there is no other exchange.

ph is the ion fluence and Ds = (1−cc)·ya + cc·yb. The transient xsol = cc + amps·(1−exp(−ph·Ds/nn)) is the layer's A fraction at fluence ph, with amplitude amps = cc·(1−cc)·(yb−ya)/Ds. The steady A fraction is xis = cc·yb/Ds; in the last theorem it is the variable xs. p0 is the relaxation fluence (nn/Ds in the model), yt the steady total yield, and k a positive scale factor.
-/

open Real

namespace ComponentYieldsAndAlteredLayerIn

/-- The layer's net gain of A atoms per ion, cc times the total yield minus the sputtered ya·xs, equals cc·yb − Ds·xs. -/
theorem net_gain_linear_in_layer_fraction (ya yb cc xs Ds : ℝ) (hya : 0 < ya) (hyb : 0 < yb) (hcc : 0 < cc) (hxs : 0 < xs)
    (eDs : Ds = (1 - cc) * ya + cc * yb) :
    cc * (ya * xs + yb * (1 - xs)) - ya * xs = cc * yb - Ds * xs := by
  subst eDs
  ring

/-- The steady ratio of A to B in the layer is the bulk ratio cc/(1−cc) times the yield ratio yb/ya. -/
theorem steady_composition_ratio (ya yb cc Ds xis : ℝ) (hya : 0 < ya) (hyb : 0 < yb) (hcc : 0 < cc) (hne : Ds ≠ 0)
    (hne1 : 1 - xis ≠ 0) (hne2 : (1 - cc) * ya ≠ 0) (eDs : Ds = (1 - cc) * ya + cc * yb)
    (exis : xis = cc * yb / Ds) :
    xis / (1 - xis) = cc * yb / ((1 - cc) * ya) := by
  subst exis eDs
  grind

/-- The exponential transient satisfies the balance of A atoms in the layer: nn times its derivative with respect to fluence equals the supply from the bulk, cc times the total yield, minus the sputtered ya·xsol. -/
theorem transient_satisfies_layer_balance (ya yb nn ph cc Ds amps xsol : ℝ) (hya : 0 < ya) (hyb : 0 < yb) (hnn : 0 < nn)
    (hph : 0 < ph) (hcc : 0 < cc) (hne : Ds ≠ 0) (hne1 : (1 - cc) * ya + cc * yb ≠ 0)
    (eDs : Ds = (1 - cc) * ya + cc * yb) (eamps : amps = cc * (1 - cc) * (yb - ya) / Ds)
    (exsol : xsol = cc + amps * (1 - exp ((-ph) * Ds / nn))) :
    nn * deriv (fun ph ↦ cc + cc * (1 - cc) * (yb - ya) / ((1 - cc) * ya + cc * yb) * (1 - exp ((-ph) * ((1 - cc) * ya + cc * yb) / nn))) ph = cc * (ya * xsol + yb * (1 - xsol)) - ya * xsol := by
  subst exsol eamps eDs
  have hder : HasDerivAt (fun ph ↦ cc + cc * (1 - cc) * (yb - ya) / ((1 - cc) * ya + cc * yb) * (1 - exp ((-ph) * ((1 - cc) * ya + cc * yb) / nn))) _ ph :=
    (((((hasDerivAt_id' _).fun_neg.mul_const ((1 - cc) * ya + cc * yb)).div_const nn).exp.const_sub 1).const_mul (cc * (1 - cc) * (yb - ya) / ((1 - cc) * ya + cc * yb))).const_add cc
  rw [hder.deriv]
  field_simp
  ring

/-- The steady A fraction minus the bulk A fraction equals the amplitude of the transient. -/
theorem amplitude_eq_steady_minus_bulk_fraction (ya yb cc Ds amps xis : ℝ) (hya : 0 < ya) (hyb : 0 < yb) (hcc : 0 < cc) (hne : Ds ≠ 0)
    (eDs : Ds = (1 - cc) * ya + cc * yb) (eamps : amps = cc * (1 - cc) * (yb - ya) / Ds)
    (exis : xis = cc * yb / Ds) :
    xis - cc = amps := by
  subst exis eamps eDs
  field_simp
  ring

/-- At the steady composition the total yield is ya·yb/Ds. -/
theorem steady_total_yield (ya yb cc Ds xis : ℝ) (hya : 0 < ya) (hyb : 0 < yb) (hcc : 0 < cc) (hne : Ds ≠ 0)
    (eDs : Ds = (1 - cc) * ya + cc * yb) (exis : xis = cc * yb / Ds) :
    ya * xis + yb * (1 - xis) = ya * yb / Ds := by
  subst exis eDs
  grind

/-- Multiplying both component yields and the layer's number of atoms per area by the same positive factor leaves the A fraction at a given fluence unchanged. -/
theorem transient_invariant_under_scaling_yields_and_layer (ya yb nn ph k cc Ds amps xsol : ℝ) (hya : 0 < ya) (hyb : 0 < yb) (hnn : 0 < nn)
    (hph : 0 < ph) (hk : 0 < k) (hcc : 0 < cc) (hne : Ds ≠ 0)
    (hne1 : (1 - cc) * (k * ya) + cc * (k * yb) ≠ 0) (eDs : Ds = (1 - cc) * ya + cc * yb)
    (eamps : amps = cc * (1 - cc) * (yb - ya) / Ds)
    (exsol : xsol = cc + amps * (1 - exp ((-ph) * Ds / nn))) :
    cc + cc * (1 - cc) * (k * yb - k * ya) / ((1 - cc) * (k * ya) + cc * (k * yb)) * (1 - exp ((-ph) * ((1 - cc) * (k * ya) + cc * (k * yb)) / (k * nn))) = xsol := by
  subst exsol eamps eDs
  field_simp

/-- The component yield of A equals the bulk A fraction times the steady total yield ya·yb/Ds, divided by the steady A fraction. -/
theorem yield_a_from_steady_state (ya yb cc Ds xis : ℝ) (hya : 0 < ya) (hyb : 0 < yb) (hcc : 0 < cc) (hne : Ds ≠ 0)
    (hne1 : xis ≠ 0) (eDs : Ds = (1 - cc) * ya + cc * yb) (exis : xis = cc * yb / Ds) :
    cc * (ya * yb / Ds) / xis = ya := by
  subst exis eDs
  grind

/-- The component yield of B equals the bulk B fraction times the steady total yield ya·yb/Ds, divided by the steady B fraction. -/
theorem yield_b_from_steady_state (ya yb cc Ds xis : ℝ) (hya : 0 < ya) (hyb : 0 < yb) (hcc : 0 < cc) (hne : Ds ≠ 0)
    (hne1 : 1 - xis ≠ 0) (eDs : Ds = (1 - cc) * ya + cc * yb) (exis : xis = cc * yb / Ds) :
    (1 - cc) * (ya * yb / Ds) / (1 - xis) = yb := by
  subst exis eDs
  grind

/-- The layer's number of atoms per area equals the product of the two bulk fractions, the steady total yield ya·yb/Ds and the relaxation fluence nn/Ds, divided by the product of the two steady fractions. -/
theorem layer_size_from_steady_state_and_relaxation_fluence (ya yb nn cc Ds xis : ℝ) (hya : 0 < ya) (hyb : 0 < yb) (hnn : 0 < nn) (hcc : 0 < cc)
    (hne : Ds ≠ 0) (hne1 : xis * (1 - xis) ≠ 0) (eDs : Ds = (1 - cc) * ya + cc * yb)
    (exis : xis = cc * yb / Ds) :
    cc * (1 - cc) * (ya * yb / Ds) * (nn / Ds) / (xis * (1 - xis)) = nn := by
  subst exis eDs
  grind

/-- With u = ph/p0, the derivative of the shape function 1 − exp(−u) with respect to the relaxation fluence p0, multiplied by p0, is −u·exp(−u). -/
theorem transient_shape_derivative_in_relaxation_fluence (ph p0 : ℝ) (hph : 0 < ph) (hp0 : 0 < p0) :
    p0 * deriv (fun p0 ↦ 1 - exp ((-ph) / p0)) p0 = (-(ph / p0)) * exp ((-ph) / p0) := by
  have hder : HasDerivAt (fun p0 ↦ 1 - exp ((-ph) / p0)) _ p0 :=
    ((hasDerivAt_const _ (-ph)).fun_div (hasDerivAt_id' _) (by positivity)).exp.const_sub 1
  rw [hder.deriv]
  field_simp
  ring

/-- Multiplying the fluence by a positive factor and dividing both component yields by it, with the layer's number of atoms per area held fixed, leaves the A fraction unchanged. -/
theorem transient_invariant_under_fluence_recalibration (ya yb nn ph k cc Ds amps xsol : ℝ) (hya : 0 < ya) (hyb : 0 < yb) (hnn : 0 < nn)
    (hph : 0 < ph) (hk : 0 < k) (hcc : 0 < cc) (hne : Ds ≠ 0)
    (hne1 : (1 - cc) * (ya / k) + cc * (yb / k) ≠ 0) (eDs : Ds = (1 - cc) * ya + cc * yb)
    (eamps : amps = cc * (1 - cc) * (yb - ya) / Ds)
    (exsol : xsol = cc + amps * (1 - exp ((-ph) * Ds / nn))) :
    cc + cc * (1 - cc) * (yb / k - ya / k) / ((1 - cc) * (ya / k) + cc * (yb / k)) * (1 - exp ((-(k * ph)) * ((1 - cc) * (ya / k) + cc * (yb / k)) / nn)) = xsol := by
  subst exsol eamps eDs
  field_simp

/-- At fixed steady total yield yt, the logarithm of the inferred component yield of A, cc·yt/xs, has derivative −1/xs with respect to the steady A fraction xs. -/
theorem log_derivative_of_yield_a_in_steady_fraction (yt cc xs : ℝ) (hyt : 0 < yt) (hcc : 0 < cc) (hxs : 0 < xs) :
    deriv (fun xs ↦ log (cc * yt / xs)) xs = (-1) / xs := by
  have hder : HasDerivAt (fun xs ↦ log (cc * yt / xs)) _ xs :=
    ((hasDerivAt_const _ (cc * yt)).fun_div (hasDerivAt_id' _) (by positivity)).log (by positivity)
  rw [hder.deriv]
  field_simp
  ring

end ComponentYieldsAndAlteredLayerIn
